import Mathlib

/-!
# Mass identities for an exciton with heavy and light holes

An exciton consists of an electron in a parabolic band and a hole from a spherical fourfold degenerate valence band, with total momentum ħK. The electron mass is m1. In the first two theorems the hole has the scalar mass m2, and the momenta are divided as p_e = (1 − b)ħK + p and p_h = bħK − p, where p is the relative momentum and b is the hole's share of ħK. In the last two theorems the inverse hole mass is G − 2x for the heavy hole and G + 2x for the light hole. Here G = γ₁/m₀ and x = γ/m₀, with the free-electron mass m₀ and the valence-band parameters γ₁ and γ; at x = 0 both hole masses equal 1/G.
-/

open Real

namespace MassIdentitiesForAnExcitonWith

/-- The coefficient of ħ²K²/2 in the kinetic energy, written with the momenta ħK and p, equals the inverse total mass plus a term quadratic in b − m2/(m1 + m2). The factor of the quadratic term is the inverse reduced mass. -/
theorem k_squared_coefficient_eq_inverse_total_mass_add_square (m1 m2 b : ℝ) (hm1 : 0 < m1) (hm2 : 0 < m2) (hb : 0 < b) :
    (1 - b) ^ 2 / m1 + b ^ 2 / m2 = 1 / (m1 + m2) + (b - m2 / (m1 + m2)) ^ 2 * (1 / m1 + 1 / m2) := by
  field_simp
  ring

/-- The coefficient of ħK·p in the kinetic energy equals the difference between the hole's share of the total mass, m2/(m1 + m2), and b, divided by the reduced mass. -/
theorem k_dot_p_coefficient_eq_share_difference_div_reduced_mass (m1 m2 b : ℝ) (hm1 : 0 < m1) (hm2 : 0 < m2) (hb : 0 < b) :
    (1 - b) / m1 - b / m2 = (m2 / (m1 + m2) - b) * (1 / m1 + 1 / m2) := by
  field_simp
  ring

/-- The inverse of the sum of the electron and heavy-hole masses has, at x = 0, a derivative with respect to x of −2 times the square of the hole's share of the total mass. -/
theorem deriv_inverse_mass_sum_heavy_hole_at_zero (m1 G : ℝ) (hm1 : 0 < m1) (hG : 0 < G) (hne : m1 + 1 / (G - 2 * 0) ≠ 0)
    (hne1 : G - 2 * 0 ≠ 0) :
    deriv (fun x ↦ 1 / (m1 + 1 / (G - 2 * x))) 0 = (-2) * (1 / G / (m1 + 1 / G)) ^ 2 := by
  have hder : HasDerivAt (fun x ↦ 1 / (m1 + 1 / (G - 2 * x))) _ 0 :=
    (hasDerivAt_const _ 1).fun_div (((hasDerivAt_const _ 1).fun_div (((hasDerivAt_id' _).const_mul 2).const_sub G) (by positivity)).const_add m1) (by positivity)
  rw [hder.deriv]
  grind

/-- The inverse of the sum of the electron and light-hole masses has, at x = 0, a derivative with respect to x of +2 times the square of the hole's share of the total mass. -/
theorem deriv_inverse_mass_sum_light_hole_at_zero (m1 G : ℝ) (hm1 : 0 < m1) (hG : 0 < G) (hne : m1 + 1 / (G + 2 * 0) ≠ 0)
    (hne1 : G + 2 * 0 ≠ 0) :
    deriv (fun x ↦ 1 / (m1 + 1 / (G + 2 * x))) 0 = 2 * (1 / G / (m1 + 1 / G)) ^ 2 := by
  have hder : HasDerivAt (fun x ↦ 1 / (m1 + 1 / (G + 2 * x))) _ 0 :=
    (hasDerivAt_const _ 1).fun_div (((hasDerivAt_const _ 1).fun_div (((hasDerivAt_id' _).const_mul 2).const_add G) (by positivity)).const_add m1) (by positivity)
  rw [hder.deriv]
  field_simp
  ring

end MassIdentitiesForAnExcitonWith
